import Mathlib

/-!
# Temperature window for GeCl₂ desorption from germanium: dependence on exposure and tolerance

Chlorinated germanium is annealed for an exposure t at constant temperature T, without readsorption. GeCl₂ desorption and loss of underlying Ge have first-order rate constants k_r=ν·exp(−E_r/kT) and k_s=ν·exp(−E_s/kT), with constant prefactor ν and barriers E_r, E_s; k is Boltzmann's constant. Keeping the remaining chlorinated fraction exp(−k_r·t) and the loss k_s·t below a tolerance ε requires T₋<T<T₊. The window edges are T₋=E_r/(kA) and T₊=E_s/(kB), where A=ln(νt/ln(1/ε)) and B=ln(νt/ε) are taken positive.

In the decay theorem, a is k_r and u is time. In the derivatives of the edges, a=E_r/k, b=E_s/k, y=ln(νt) and z=ε, so A = y − log(log(1/z)) and B = y − log z. In the finite-shift theorem, a=E_r/k, y is A itself, and v=ln(t′/t) for a longer exposure t′.
-/

open Real

namespace TemperatureWindowForGeclDesorptionFrom

/-- The time derivative of the chlorinated fraction exp(−k_r·u) is −k_r times that fraction. -/
theorem chlorinated_fraction_obeys_first_order_decay (a u : ℝ) (ha : 0 < a) (hu : 0 < u) :
    deriv (fun u ↦ exp ((-a) * u)) u = (-a) * exp ((-a) * u) := by
  have hder : HasDerivAt (fun u ↦ exp ((-a) * u)) _ u :=
    ((hasDerivAt_id' _).const_mul (-a)).exp
  rw [hder.deriv]
  ring

/-- At fixed tolerance, the derivative of the lower edge T₋ with respect to ln(νt) is −E_r/(kA²), that is, −T₋/A. -/
theorem lower_edge_derivative_wrt_log_exposure (a y z : ℝ) (ha : 0 < a) (hy : 0 < y) (hz : 0 < z) (hne : y - log (log (1 / z)) ≠ 0)
    (hne1 : (y - log (log (1 / z))) ^ 2 ≠ 0) :
    deriv (fun y ↦ a / (y - log (log (1 / z)))) y = (-a) / (y - log (log (1 / z))) ^ 2 := by
  have hder : HasDerivAt (fun y ↦ a / (y - log (log (1 / z)))) _ y :=
    (hasDerivAt_const _ a).fun_div ((hasDerivAt_id' _).sub_const (log (log (1 / z)))) hne
  rw [hder.deriv]
  ring

/-- At fixed tolerance, the derivative of the upper edge T₊ with respect to ln(νt) is −E_s/(kB²), that is, −T₊/B. -/
theorem upper_edge_derivative_wrt_log_exposure (b y z : ℝ) (hb : 0 < b) (hy : 0 < y) (hz : 0 < z) (hne : y - log z ≠ 0)
    (hne1 : (y - log z) ^ 2 ≠ 0) :
    deriv (fun y ↦ b / (y - log z)) y = (-b) / (y - log z) ^ 2 := by
  have hder : HasDerivAt (fun y ↦ b / (y - log z)) _ y :=
    (hasDerivAt_const _ b).fun_div ((hasDerivAt_id' _).sub_const (log z)) hne
  rw [hder.deriv]
  ring

/-- At fixed νt, ε times the derivative of the upper edge T₊ with respect to ε is E_s/(kB²), that is, T₊/B. -/
theorem upper_edge_derivative_wrt_log_tolerance (b y z : ℝ) (hb : 0 < b) (hy : 0 < y) (hz : 0 < z) (hne : y - log z ≠ 0)
    (hne1 : (y - log z) ^ 2 ≠ 0) :
    z * deriv (fun z ↦ b / (y - log z)) z = b / (y - log z) ^ 2 := by
  have hder : HasDerivAt (fun z ↦ b / (y - log z)) _ z :=
    (hasDerivAt_const _ b).fun_div (((hasDerivAt_id' _).log (by positivity)).const_sub y) hne
  rw [hder.deriv]
  field_simp
  ring

/-- When a longer exposure raises A to A + v, with v = ln(t′/t) > 0, the lower edge changes by exactly −T₋·v/(A + v), where T₋ is its value at the original exposure. -/
theorem lower_edge_finite_shift_for_longer_exposure (a v y : ℝ) (ha : 0 < a) (hv : 0 < v) (hy : 0 < y) :
    a / (y + v) - a / y = (-(a / y)) * v / (y + v) := by
  field_simp
  ring

end TemperatureWindowForGeclDesorptionFrom
